import Mathlib

/-!
# Onset voltage of line tunnelling under a gate on a p-type source

A planar gate and a charge-free oxide cover a uniformly doped, direct-gap p-type source at zero temperature, with a sharp depletion edge and the Fermi level at the valence band edge. Here q is the elementary charge, n the acceptor density, es the source's absolute permittivity, eg its gap energy, cx the oxide capacitance per area, vfb the flat-band voltage, ps the surface band bending (a potential) and Qt the gate charge per area; all are taken positive.

The following model results are premises. Without conduction electrons, the gate voltage is vfb + ps + √(2·es·q·n·ps)/cx. Band-to-band tunnelling opens at ps = eg/q, at the voltage V_on = vfb + eg/q + V_ox, with oxide drop V_ox = Q*/cx and Q* = √(2·es·n·eg). Energy minimisation gives the gate voltage vfb + Qt/cx + Qt²/(2·es·q·n) for Qt ≤ Q* (depletion branch) and vfb + Qt/cx + eg/q for Qt ≥ Q* (inversion branch).
-/

open Real

namespace OnsetVoltageOfLineTunnellingUnder

/-- At the onset band bending ps = eg/q, the derivative of the gate voltage from flat band with respect to the band bending is 1 + q·V_ox/(2·eg). -/
theorem gate_voltage_slope_in_band_bending_at_onset (q n es eg cx : ℝ) (hq : 0 < q) (hn : 0 < n) (hes : 0 < es) (heg : 0 < eg) (hcx : 0 < cx) :
    deriv (fun ps ↦ ps + √(2 * es * q * n * ps) / cx) (eg / q) = 1 + q * (√(2 * es * n * eg) / cx) / (2 * eg) := by
  have hder : HasDerivAt (fun ps ↦ ps + √(2 * es * q * n * ps) / cx) _ (eg / q) :=
    (hasDerivAt_id' _).fun_add ((((hasDerivAt_id' _).const_mul (2 * es * q * n)).sqrt (by positivity)).div_const cx)
  rw [hder.deriv]
  grind

/-- At the gate charge Q* = √(2·es·n·eg), the gate voltage of the depletion branch equals the onset voltage V_on. -/
theorem depletion_branch_at_critical_charge_eq_onset_voltage (q n es eg cx vfb : ℝ) (hq : 0 < q) (hn : 0 < n) (hes : 0 < es) (heg : 0 < eg)
    (hcx : 0 < cx) (hvfb : 0 < vfb) :
    vfb + √(2 * es * n * eg) / cx + (√(2 * es * n * eg)) ^ 2 / (2 * es * q * n) = vfb + eg / q + √(2 * es * n * eg) / cx := by
  field_simp
  rw [Real.sq_sqrt (by positivity)]
  ring

/-- The derivative of the onset voltage from flat band, V_on − vfb, with respect to the gap energy eg is (1 + q·V_ox/(2·eg))/q. -/
theorem onset_voltage_slope_in_gap (q n es eg cx : ℝ) (hq : 0 < q) (hn : 0 < n) (hes : 0 < es) (heg : 0 < eg) (hcx : 0 < cx) :
    deriv (fun eg ↦ eg / q + √(2 * es * n * eg) / cx) eg = (1 + q * (√(2 * es * n * eg) / cx) / (2 * eg)) / q := by
  have hder : HasDerivAt (fun eg ↦ eg / q + √(2 * es * n * eg) / cx) _ eg :=
    ((hasDerivAt_id' _).div_const q).fun_add ((((hasDerivAt_id' _).const_mul (2 * es * n)).sqrt (by positivity)).div_const cx)
  rw [hder.deriv]
  grind

/-- For the gate voltage V = vfb + Qt/cx + eg/q of the inversion branch, cx·(V − V_on) equals Qt − Q*, the gate charge in excess of Q*. -/
theorem inversion_branch_capacitance_times_overdrive_eq_excess_charge (q n es eg cx Qt vfb : ℝ) (hq : 0 < q) (hn : 0 < n) (hes : 0 < es) (heg : 0 < eg)
    (hcx : 0 < cx) (hQt : 0 < Qt) (hvfb : 0 < vfb) :
    cx * (vfb + Qt / cx + eg / q - (vfb + eg / q + √(2 * es * n * eg) / cx)) = Qt - √(2 * es * n * eg) := by
  field_simp
  ring

end OnsetVoltageOfLineTunnellingUnder
